import Mathlib

/-!
# Rotation and vibration of a diatomic molecule in a Morse potential

Two atoms of reduced mass ms move at separation r on one Born–Oppenheimer potential with its minimum at separation rs. The normal coordinate is Q = √ms·(r − rs), and aa is the slope dI/dQ of the moment of inertia I = ms·r² at Q = 0. With the relative displacement x = (r − rs)/rs, the potential is taken to be Morse's, V = D(1 − exp(−b·x))², with depth D and dimensionless steepness b. Its harmonic frequency ω satisfies ms·rs²·ω² = 2D·b².

For vibrational and rotational quantum numbers v and J, ns = v + ½; gs = ħ/(ms·rs²·ω) measures quantum effects, and lam = gs²·J(J + 1) is the centrifugal load. In energy units of 2D·b², the effective potential is w(x) = (1 − exp(−b·x))²/(2b²) + lam/(2(1 + x)²). Morse's J = 0 levels on the whole line, ε = gs·ns − gs²·b²·ns²/2 in these units, are taken as given.
-/

open Real

namespace RotationAndVibrationOfADiatomic

/-- Watson's quantity I″ = ms·rs² + aa·Q/2, the equilibrium moment of inertia plus half its linear change in Q, equals ms·rs·r. -/
theorem watson_inertia_eq_mass_mul_equilibrium_separation_mul_separation (ms rs r aa : ℝ) (hms : 0 < ms) (hrs : 0 < rs) (hr : 0 < r)
    (eaa : aa = deriv (fun Q ↦ ms * (rs + Q / √ms) ^ 2) 0) :
    ms * rs ^ 2 + aa * √ms * (r - rs) / 2 = ms * rs * r := by
  subst eaa
  have hder : HasDerivAt (fun Q ↦ ms * (rs + Q / √ms) ^ 2) _ 0 :=
    ((((hasDerivAt_id' _).div_const (√ms)).const_add rs).fun_pow 2).const_mul ms
  rw [hder.deriv]
  grind

/-- For a stretched bond (x > 0), the rotational constant relative to its equilibrium value, 1/(1 + x)², minus its second-order expansion 1 − 2x + 3x² equals −x³(4 + 3x)/(1 + x)². -/
theorem rotational_constant_remainder_after_second_order (x : ℝ) (hx : 0 < x) :
    1 / (1 + x) ^ 2 - (1 - 2 * x + 3 * x ^ 2) = (-x ^ 3) * (4 + 3 * x) / (1 + x) ^ 2 := by
  field_simp
  ring

/-- The Morse level expression divided by the well depth, E/D = 2b²·ε, equals 1 − (1 − ns/N)², where N = 1/(gs·b²). -/
theorem morse_level_over_depth_eq_one_sub_square (b gs ns : ℝ) (hb : 0 < b) (hgs : 0 < gs) (hns : 0 < ns) :
    2 * b ^ 2 * (gs * ns - gs ^ 2 * b ^ 2 * ns ^ 2 / 2) = 1 - (1 - ns * gs * b ^ 2) ^ 2 := by
  ring

/-- The effective potential evaluated at x = lam, the leading-order position of its minimum, has derivative 1/2 with respect to lam at lam = 0. -/
theorem effective_potential_at_leading_order_minimum_has_load_slope_half (b : ℝ) (hb : 0 < b) (hne : 2 * (1 + 0) ^ 2 ≠ 0) :
    deriv (fun lam ↦ (1 - exp ((-b) * lam)) ^ 2 / (2 * b ^ 2) + lam / (2 * (1 + lam) ^ 2)) 0 = 1 / 2 := by
  have hder : HasDerivAt (fun lam ↦ (1 - exp ((-b) * lam)) ^ 2 / (2 * b ^ 2) + lam / (2 * (1 + lam) ^ 2)) _ 0 :=
    (((((hasDerivAt_id' _).const_mul (-b)).exp.const_sub 1).fun_pow 2).div_const (2 * b ^ 2)).fun_add ((hasDerivAt_id' _).fun_div ((((hasDerivAt_id' _).const_add 1).fun_pow 2).const_mul 2) (by positivity))
  rw [hder.deriv]
  norm_num

/-- For x > 0 and a positive centrifugal load, the slope of the effective potential is dw/dx = (g − lam)/(1 + x)³, where g = (1 + x)³·exp(−b·x)·(1 − exp(−b·x))/b. -/
theorem effective_potential_slope_for_stretched_bond (x b lam : ℝ) (hx : 0 < x) (hb : 0 < b) (hlam : 0 < lam) :
    deriv (fun x ↦ (1 - exp ((-b) * x)) ^ 2 / (2 * b ^ 2) + lam / (2 * (1 + x) ^ 2)) x = ((1 + x) ^ 3 * exp ((-b) * x) * (1 - exp ((-b) * x)) / b - lam) / (1 + x) ^ 3 := by
  have hder : HasDerivAt (fun x ↦ (1 - exp ((-b) * x)) ^ 2 / (2 * b ^ 2) + lam / (2 * (1 + x) ^ 2)) _ x :=
    (((((hasDerivAt_id' _).const_mul (-b)).exp.const_sub 1).fun_pow 2).div_const (2 * b ^ 2)).fun_add ((hasDerivAt_const _ lam).fun_div ((((hasDerivAt_id' _).const_add 1).fun_pow 2).const_mul 2) (by positivity))
  rw [hder.deriv]
  field_simp
  ring

end RotationAndVibrationOfADiatomic
